import Mathlib

/-!
# Small-r expansion and cusp condition for a one-electron atom

An electron obeys the non-relativistic Schrödinger equation in the field of a fixed point nucleus of charge Z > 0, in Hartree atomic units; r is the distance from the nucleus and l the orbital quantum number. The radial function is expanded as R = c·rˡ(1 + b₁r + b₂r² + …), where the radial equation gives b₂ = (Z²/(l+1) − E)/(2l+3). Bound states have energy E = −Z²/(2n²). The symbol n is the principal quantum number, except in the first theorem, where it is the index of the series coefficient bₙ. Both l and n are treated as real numbers. The direction-averaged density of an eigenstate is ρ = R²/(4π), and the cusp condition is ρ′(0) = −2Zρ(0), the prime meaning d/dr. A and B are real amplitudes of the 1s and 2s radial functions, each scaled to equal 1 at r = 0.
-/

open Real

namespace SmallRExpansionAndCuspCondition

/-- For the series starting with rˡ, the factor (l+n)(l+n+1) − l(l+1) that multiplies bₙ in the recurrence equals n(n+2l+1). -/
theorem recurrence_factor_for_regular_solution (l n : ℝ) (hn : 0 < n) :
    (l + n) * (l + n + 1) - l * (l + 1) = n * (n + 2 * l + 1) := by
  ring

/-- With the energy E = −Z²/(2n²) inserted, the coefficient b₂ equals Z²(2n²+l+1)/(2n²(l+1)(2l+3)). -/
theorem quadratic_coefficient_at_bound_state_energy (Z l n : ℝ) (hZ : 0 < Z) (hn : 0 < n) (hne : 2 * l + 3 ≠ 0) (hne1 : l + 1 ≠ 0)
    (hne2 : 2 * n ^ 2 * (l + 1) * (2 * l + 3) ≠ 0) :
    (Z ^ 2 / (l + 1) + Z ^ 2 / (2 * n ^ 2)) / (2 * l + 3) = Z ^ 2 * (2 * n ^ 2 + l + 1) / (2 * n ^ 2 * (l + 1) * (2 * l + 3)) := by
  field_simp
  ring

/-- For l = 0, the bound-state expression for b₂ reduces to Z²(2 + 1/n²)/6. -/
theorem quadratic_coefficient_for_s_states (Z n : ℝ) (hZ : 0 < Z) (hn : 0 < n) (hne : 2 * n ^ 2 * (0 + 1) * (2 * 0 + 3) ≠ 0) :
    Z ^ 2 * (2 * n ^ 2 + 0 + 1) / (2 * n ^ 2 * (0 + 1) * (2 * 0 + 3)) = Z ^ 2 * (2 + 1 / n ^ 2) / 6 := by
  field_simp
  ring

/-- The 1s density Z³·exp(−2Zr)/π has derivative −2Z⁴/π with respect to r at r = 0. -/
theorem slope_of_1s_density_at_nucleus (Z : ℝ) (hZ : 0 < Z) :
    deriv (fun r ↦ Z ^ 3 * exp ((-2) * Z * r) / π) 0 = (-2) * Z ^ 4 / π := by
  have hder : HasDerivAt (fun r ↦ Z ^ 3 * exp ((-2) * Z * r) / π) _ 0 :=
    (((hasDerivAt_id' _).const_mul ((-2) * Z)).exp.const_mul (Z ^ 3)).div_const π
  rw [hder.deriv]
  simp
  ring

/-- The 2s density Z³(1 − Zr/2)²·exp(−Zr)/(8π) has derivative −2Z⁴/(2³π) with respect to r at r = 0. -/
theorem slope_of_2s_density_at_nucleus (Z : ℝ) (hZ : 0 < Z) :
    deriv (fun r ↦ Z ^ 3 * (1 - Z * r / 2) ^ 2 * exp ((-Z) * r) / (8 * π)) 0 = (-2) * Z ^ 4 / (π * 2 ^ 3) := by
  have hder : HasDerivAt (fun r ↦ Z ^ 3 * (1 - Z * r / 2) ^ 2 * exp ((-Z) * r) / (8 * π)) _ 0 :=
    (((((((hasDerivAt_id' _).const_mul Z).div_const 2).const_sub 1).fun_pow 2).const_mul (Z ^ 3)).fun_mul ((hasDerivAt_id' _).const_mul (-Z)).exp).div_const (8 * π)
  rw [hder.deriv]
  simp
  ring

/-- For an unnormalised superposition with s radial part A·exp(−Zr) + B(1 − Zr/2)·exp(−Zr/2) and 2p radial part r·exp(−Zr/2), the sum of the squares of the two parts (4π times the direction-averaged density) has derivative −2Z(A+B)² with respect to r at r = 0. This is −2Z times its value there. -/
theorem cusp_condition_for_1s_2s_2p_superposition (Z A B : ℝ) (hZ : 0 < Z) :
    deriv (fun r ↦ (A * exp ((-Z) * r) + B * (1 - Z * r / 2) * exp ((-Z) * r / 2)) ^ 2 + (r * exp ((-Z) * r / 2)) ^ 2) 0 = (-2) * Z * (A + B) ^ 2 := by
  have hder : HasDerivAt (fun r ↦ (A * exp ((-Z) * r) + B * (1 - Z * r / 2) * exp ((-Z) * r / 2)) ^ 2 + (r * exp ((-Z) * r / 2)) ^ 2) _ 0 :=
    (((((hasDerivAt_id' _).const_mul (-Z)).exp.const_mul A).fun_add ((((((hasDerivAt_id' _).const_mul Z).div_const 2).const_sub 1).const_mul B).fun_mul (((hasDerivAt_id' _).const_mul (-Z)).div_const 2).exp)).fun_pow 2).fun_add (((hasDerivAt_id' _).fun_mul (((hasDerivAt_id' _).const_mul (-Z)).div_const 2).exp).fun_pow 2)
  rw [hder.deriv]
  simp
  ring

end SmallRExpansionAndCuspCondition
